import Mathlib

/-!
# Porosity of a clamped film after porogen burnout

A film on a rigid substrate loses its porogen by burnout and thins. Its base area stays fixed, it starts without voids, all porogen leaves, and the skeleton volume is conserved. The porosity, void volume per final film volume, is then P = 1 − (1 − f)/(1 − s). Here f is the initial porogen volume fraction and s the thickness decrease divided by the initial thickness. Two successive thinnings after burnout have fractional shrinkages s1 and s2, each relative to the thickness before it, with porosity P1 in between. Where single premises are relaxed, g is the initial void volume fraction, r the final-to-initial ratio of porogen volume, and v that of skeleton volume. In the initial film, w is the porogen mass fraction, rg and rs are the densities of porogen and skeleton, and fm is the porogen volume fraction computed from these.
-/

open Real

namespace PorosityOfAClampedFilmAfter

/-- The porosity equals the porogen volume fraction minus the thickness shrinkage, divided by the ratio of final to initial thickness. -/
theorem porosity_eq_fraction_sub_shrinkage_div (f s P : ℝ) (hf : 0 < f) (hs : 0 < s) (hne : 1 - s ≠ 0) (eP : P = 1 - (1 - f) / (1 - s)) :
    P = (f - s) / (1 - s) := by
  subst eP
  field_simp
  ring

/-- The initial porogen fraction exceeds the final porosity by s(1 − f)/(1 − s). -/
theorem porogen_fraction_sub_porosity (f s P : ℝ) (hf : 0 < f) (hs : 0 < s) (hne : 1 - s ≠ 0) (eP : P = 1 - (1 - f) / (1 - s)) :
    f - P = s * (1 - f) / (1 - s) := by
  subst eP
  field_simp
  ring

/-- The porosity differs from the plain difference f − s by s(f − s)/(1 − s). -/
theorem porosity_sub_uncorrected_difference (f s P : ℝ) (hf : 0 < f) (hs : 0 < s) (hne : 1 - s ≠ 0) (eP : P = 1 - (1 - f) / (1 - s)) :
    P - (f - s) = s * (f - s) / (1 - s) := by
  subst eP
  field_simp
  ring

/-- Two successive thinnings by s1 and s2 give the same porosity as a single thinning by s1 + s2 − s1·s2. -/
theorem porosity_two_thinnings_eq_single_thinning (f s1 s2 P1 : ℝ) (hf : 0 < f) (hs1 : 0 < s1) (hs2 : 0 < s2) (hne : 1 - s1 ≠ 0)
    (hne1 : 1 - s2 ≠ 0) (hne2 : 1 - (s1 + s2 - s1 * s2) ≠ 0)
    (eP1 : P1 = 1 - (1 - f) / (1 - s1)) :
    1 - (1 - P1) / (1 - s2) = 1 - (1 - f) / (1 - (s1 + s2 - s1 * s2)) := by
  subst eP1
  field_simp
  ring

/-- With an initial void fraction g, the porosity is higher by g/(1 − s) at the same porogen fraction and shrinkage. -/
theorem porosity_change_from_initial_voids (f s g P : ℝ) (hf : 0 < f) (hs : 0 < s) (hg : 0 < g) (hne : 1 - s ≠ 0)
    (eP : P = 1 - (1 - f) / (1 - s)) :
    1 - (1 - f - g) / (1 - s) - P = g / (1 - s) := by
  subst eP
  ring

/-- If a fraction r of the porogen volume remains in the film, the porosity is lower by r·f/(1 − s) at the same shrinkage. -/
theorem porosity_change_from_residual_porogen (f s r P : ℝ) (hf : 0 < f) (hs : 0 < s) (hr : 0 < r) (hne : 1 - s ≠ 0)
    (eP : P = 1 - (1 - f) / (1 - s)) :
    1 - (1 - f + r * f) / (1 - s) - P = (-r) * f / (1 - s) := by
  subst eP
  ring

/-- If the skeleton volume changes by the factor v, the porosity changes by (1 − v)(1 − f)/(1 − s) at the same porogen fraction and shrinkage. -/
theorem porosity_change_from_skeleton_volume_change (f s v P : ℝ) (hf : 0 < f) (hs : 0 < s) (hv : 0 < v) (hne : 1 - s ≠ 0)
    (eP : P = 1 - (1 - f) / (1 - s)) :
    1 - v * (1 - f) / (1 - s) - P = (1 - v) * (1 - f) / (1 - s) := by
  subst eP
  ring

/-- Converting the porogen volume fraction fm back to a mass fraction with the two densities returns the original mass fraction w. -/
theorem mass_fraction_recovered_from_volume_fraction (w rg rs fm : ℝ) (hw : 0 < w) (hrg : 0 < rg) (hrs : 0 < rs)
    (hne : w / rg + (1 - w) / rs ≠ 0) (hne1 : fm * rg + (1 - fm) * rs ≠ 0)
    (efm : fm = w / rg / (w / rg + (1 - w) / rs)) :
    fm * rg / (fm * rg + (1 - fm) * rs) = w := by
  subst efm
  grind

/-- The initial porogen fraction equals the porosity plus the shrinkage minus their product. -/
theorem porogen_fraction_from_porosity_and_shrinkage (f s P : ℝ) (hf : 0 < f) (hs : 0 < s) (hne : 1 - s ≠ 0) (eP : P = 1 - (1 - f) / (1 - s)) :
    P + s - P * s = f := by
  subst eP
  field_simp
  ring

/-- The derivative of the porosity with respect to the porogen fraction, at fixed shrinkage, is 1/(1 − s). -/
theorem deriv_porosity_wrt_porogen_fraction (f s : ℝ) (hf : 0 < f) (hs : 0 < s) (hne : 1 - s ≠ 0) :
    deriv (fun f ↦ 1 - (1 - f) / (1 - s)) f = 1 / (1 - s) := by
  have hder : HasDerivAt (fun f ↦ 1 - (1 - f) / (1 - s)) _ f :=
    (((hasDerivAt_id' _).const_sub 1).div_const (1 - s)).const_sub 1
  rw [hder.deriv]
  ring

/-- The derivative of the porosity with respect to the shrinkage, at fixed porogen fraction, is −(1 − f)/(1 − s)². -/
theorem deriv_porosity_wrt_shrinkage (f s : ℝ) (hf : 0 < f) (hs : 0 < s) (hne : 1 - s ≠ 0) (hne1 : (1 - s) ^ 2 ≠ 0) :
    deriv (fun s ↦ 1 - (1 - f) / (1 - s)) s = (-(1 - f)) / (1 - s) ^ 2 := by
  have hder : HasDerivAt (fun s ↦ 1 - (1 - f) / (1 - s)) _ s :=
    ((hasDerivAt_const _ (1 - f)).fun_div ((hasDerivAt_id' _).const_sub 1) hne).const_sub 1
  rw [hder.deriv]
  ring

end PorosityOfAClampedFilmAfter
